import Mathlib

/-!
# Carbothermal reduction of silicon dioxide: coexistence temperature and reaction entropy

Solid carbon reduces silicon dioxide by SiO₂ + 3 C ⇌ SiC + 2 CO. The solids are pure, separate phases whose chemical potentials do not depend on pressure, and the gas is pure, ideal CO at the temperature of the solids. Hs and Ss are the standard reaction enthalpy and entropy per mole of reaction as written, both positive and taken as independent of temperature. g is the molar gas constant, t the absolute temperature, and x the CO pressure divided by the standard pressure of 1 bar. The reaction Gibbs energy is Hs − t·Ss + 2·g·t·log x, with log the natural logarithm. Setting it to zero gives the coexistence temperature Hs / (Ss − 2·g·log x).
-/

open Real

namespace CarbothermalReductionOfSiliconDioxideCoexistence

/-- The derivative of the coexistence temperature with respect to the pressure ratio x is 2·g times the square of the coexistence temperature, divided by x·Hs, provided that Ss − 2·g·log x is not zero. -/
theorem deriv_coexistence_temperature_wrt_pressure_ratio (x g Hs Ss : ℝ) (hx : 0 < x) (hg : 0 < g) (hHs : 0 < Hs) (hSs : 0 < Ss)
    (hne : Ss - 2 * g * log x ≠ 0) :
    deriv (fun x ↦ Hs / (Ss - 2 * g * log x)) x = 2 * g * (Hs / (Ss - 2 * g * log x)) ^ 2 / (x * Hs) := by
  have hder : HasDerivAt (fun x ↦ Hs / (Ss - 2 * g * log x)) _ x :=
    (hasDerivAt_const _ Hs).fun_div ((((hasDerivAt_id' _).log (by positivity)).const_mul (2 * g)).const_sub Ss) hne
  rw [hder.deriv]
  field_simp
  ring

/-- The negative temperature derivative of the reaction Gibbs energy at fixed CO pressure is Ss − 2·g·log x, the reaction entropy at that pressure. -/
theorem neg_deriv_reaction_gibbs_energy_wrt_temperature (x t g Hs Ss : ℝ) (hx : 0 < x) (ht : 0 < t) (hg : 0 < g) (hHs : 0 < Hs) (hSs : 0 < Ss) :
    -deriv (fun t ↦ Hs - t * Ss + 2 * g * t * log x) t = Ss - 2 * g * log x := by
  have hder : HasDerivAt (fun t ↦ Hs - t * Ss + 2 * g * t * log x) _ t :=
    (((hasDerivAt_id' _).mul_const Ss).const_sub Hs).fun_add (((hasDerivAt_id' _).const_mul (2 * g)).mul_const (log x))
  rw [hder.deriv]
  ring

end CarbothermalReductionOfSiliconDioxideCoexistence
